import Mathlib

/-!
# Step error in the five-frame algorithm of phase-shifting interferometry

A wavelength-tuned Fizeau interferometer records five frames Iₖ = A + B cos(ph + k(π/2 + ep)), k = −2, …, 2, assuming two-beam interference, a linear noise-free detector and constant A and B > 0. Here ph is the true phase of the central frame and ep is the error common to all steps, with |ep| < π/2. The Schwider–Hariharan algorithm returns a phase ψ with tan ψ = tan ph / cos ep for cos ph ≠ 0. To leading order the phase error is (ep²/4) sin 2ph. These two relations are taken as given.

The symbol lams is the central wavelength, and lams/(4π) converts a phase amplitude to a height amplitude. The symbol gs is the relative gap mismatch (L − L₀)/L₀, where L is the actual gap and L₀ the gap giving steps of π/2, so ep = π·gs/2.
-/

open Real

namespace StepErrorInTheFiveFrame

/-- At fixed true phase ph, the expression arctan(tan ph / cos ep) has zero derivative with respect to the step error ep at ep = 0. For cos ph ≠ 0 this expression is the returned phase up to a multiple of π. -/
theorem returned_phase_deriv_zero_at_zero_step_error (ph : ℝ) (hne : cos 0 ≠ 0) :
    deriv (fun ep ↦ arctan (tan ph / cos ep)) 0 = 0 := by
  have hder : HasDerivAt (fun ep ↦ arctan (tan ph / cos ep)) _ 0 :=
    ((hasDerivAt_const _ (tan ph)).fun_div (hasDerivAt_id' _).cos (by positivity)).arctan
  rw [hder.deriv]
  norm_num

/-- For positive wavelength lams and positive relative gap mismatch gs, the leading-order height ripple amplitude (lams/(4π))·ep²/4 with ep = π·gs/2 equals π·lams·gs²/64. -/
theorem leading_height_ripple_amplitude_in_gap_mismatch (lams gs : ℝ) (hlams : 0 < lams) (hgs : 0 < gs) :
    lams / (4 * π) * (π * gs / 2) ^ 2 / 4 = π * lams * gs ^ 2 / 64 := by
  field_simp
  ring

end StepErrorInTheFiveFrame
